import Mathlib

/-!
# Relaxation rates and the three-level model of a MEMS mode with pump noise

The amplified quadrature x of a parametrically pumped MEMS mode is modelled as a Pearson–Wong diffusion with drift −b·x and diffusion coefficient a·x²+d (a>0: pump noise strength; d>0: thermal diffusion). The following expressions are taken as given.

With s=(a+b)/(2a), polynomial eigenfunctions of degree n<s decay at rates λ(n)=n(b−a(n−1)), and a continuum of rates begins at λc=(a+b)²/(4a). The variables n and nj are degrees, treated as real numbers.

For the three-level model s=3, put x=√(d/a)·sinh u and θ=tanh u. The stationary probability that |x| exceeds a positive threshold is 1−(15z−10z³+3z⁵)/8, where z is θ at that threshold. In Schrödinger form, the unnormalized continuum states of real wavenumber k are [15θ³−15ikθ²−(9+6k²)θ+ik(4+k²)]·exp(iku). Finally, rho is the continuum's weight per unit k in the stationary autocorrelation of sgn x.
-/

open Real

namespace RelaxationRatesAndTheThreeLevel

/-- For positive a and b, the difference λ(n) − λ(nj) factors as (n − nj)(a + b − a(n + nj)). -/
theorem rate_difference_factorization (a b n nj : ℝ) (ha : 0 < a) (hb : 0 < b) :
    n * (b - a * (n - 1)) - nj * (b - a * (nj - 1)) = (n - nj) * (a + b - a * (n + nj)) := by
  ring

/-- For z > 0, the three-level model's expression for the probability that |x| exceeds a threshold factors as (1 − z)³(3z² + 9z + 8)/8. -/
theorem exceedance_probability_factorization (z : ℝ) (hz : 0 < z) :
    1 - (15 * z - 10 * z ^ 3 + 3 * z ^ 5) / 8 = (1 - z) ^ 3 * (3 * z ^ 2 + 9 * z + 8) / 8 := by
  ring

/-- At θ = 1, the polynomial multiplying exp(iku) in the unnormalized continuum state has squared modulus (k² + 1)(k² + 4)(k² + 9). The left side is the sum of the squares of its real and imaginary parts. -/
theorem continuum_amplitude_squared_modulus_at_theta_one (k : ℝ) :
    (15 - 9 - 6 * k ^ 2) ^ 2 + (k * (4 + k ^ 2) - 15 * k) ^ 2 = (k ^ 2 + 1) * (k ^ 2 + 4) * (k ^ 2 + 9) := by
  ring

/-- If the continuum weight of sgn x is rho = (15/(8π))·(k² + 1)/((k² + 4)(k² + 9)), then it has the partial fraction form (3/(8π))·(8/(k² + 9) − 3/(k² + 4)). -/
theorem sign_continuum_weight_partial_fractions (k rho : ℝ) (hne : (k ^ 2 + 4) * (k ^ 2 + 9) ≠ 0) (hne1 : k ^ 2 + 9 ≠ 0)
    (hne2 : k ^ 2 + 4 ≠ 0)
    (erho : rho = 15 / (8 * π) * (k ^ 2 + 1) / ((k ^ 2 + 4) * (k ^ 2 + 9))) :
    rho = 3 / (8 * π) * (8 / (k ^ 2 + 9) - 3 / (k ^ 2 + 4)) := by
  subst erho
  field_simp
  ring

/-- For positive a and b, the continuum edge λc minus the rate λ(n) equals a(s − n)², with s = (a + b)/(2a). -/
theorem continuum_edge_minus_rate_eq_a_mul_square (a b n : ℝ) (ha : 0 < a) (hb : 0 < b) :
    (a + b) ^ 2 / (4 * a) - n * (b - a * (n - 1)) = a * ((a + b) / (2 * a) - n) ^ 2 := by
  field_simp
  ring

end RelaxationRatesAndTheThreeLevel
